import Mathlib

/-!
# Decomposition of a Metal Nitride under Nitrogen

A solid nitride MN can decompose into liquid metal and nitrogen gas: MN(s) = M(l) + ½ N₂(g). The condensed phases are pure, with Gibbs energies independent of pressure. Per mole of MN, Hs is the standard reaction enthalpy and Ss the standard reaction entropy, both positive and constant in temperature. Ts is the absolute temperature, Rs the gas constant, fs the applied fugacity of N₂ and fo its standard pressure.

The Gibbs energy of reaction is Hs − Ts·Ss + (Rs·Ts/2)·ln(fs/fo). At temperature Ts it vanishes at the coexistence fugacity fo·exp(2·Ss/Rs − 2·Hs/(Rs·Ts)). At fixed fs it vanishes at Tdec = Hs/(Ss − (Rs/2)·ln(fs/fo)), which is the decomposition temperature if the denominator is positive.
-/

open Real

namespace DecompositionOfAMetalNitrideUnder

/-- The derivative of the logarithm of the coexistence fugacity with respect to temperature is 2·Hs/(Rs·Ts²). -/
theorem deriv_log_coexistence_fugacity_wrt_temperature (Hs Ss Ts Rs fo : ℝ) (hHs : 0 < Hs) (hSs : 0 < Ss) (hTs : 0 < Ts) (hRs : 0 < Rs)
    (hfo : 0 < fo) :
    deriv (fun Ts ↦ log (fo * exp (2 * Ss / Rs - 2 * Hs / (Rs * Ts)))) Ts = 2 * Hs / (Rs * Ts ^ 2) := by
  have hder : HasDerivAt (fun Ts ↦ log (fo * exp (2 * Ss / Rs - 2 * Hs / (Rs * Ts)))) _ Ts :=
    ((((hasDerivAt_const _ (2 * Hs)).fun_div ((hasDerivAt_id' _).const_mul Rs) (by positivity)).const_sub (2 * Ss / Rs)).exp.const_mul fo).log (by positivity)
  rw [hder.deriv]
  field_simp
  ring

/-- The nitrogen fugacity fs times the derivative of the decomposition temperature with respect to fs equals Rs·Tdec²/(2·Hs). -/
theorem fugacity_mul_deriv_decomposition_temperature (Hs Ss Rs fs fo Tdec : ℝ) (hHs : 0 < Hs) (hSs : 0 < Ss) (hRs : 0 < Rs) (hfs : 0 < fs)
    (hfo : 0 < fo) (hne : Ss - Rs / 2 * log (fs / fo) ≠ 0)
    (eTdec : Tdec = Hs / (Ss - Rs / 2 * log (fs / fo))) :
    fs * deriv (fun fs ↦ Hs / (Ss - Rs / 2 * log (fs / fo))) fs = Rs * Tdec ^ 2 / (2 * Hs) := by
  subst eTdec
  have hder : HasDerivAt (fun fs ↦ Hs / (Ss - Rs / 2 * log (fs / fo))) _ fs :=
    (hasDerivAt_const _ Hs).fun_div (((((hasDerivAt_id' _).div_const fo).log (by positivity)).const_mul (Rs / 2)).const_sub Ss) hne
  rw [hder.deriv]
  field_simp
  ring

end DecompositionOfAMetalNitrideUnder
